import Mathlib

/-!
# Mole fraction of P₂O₅ in a phosphorus glass on silicon

A glass of P₂O₅ and SiO₂ grows on a bare silicon wafer. P₂O₅ enters at constant flux F, and O₂ forms SiO₂ at constant flux G, both in formula units per area and time. Silicon reduces part of the P₂O₅ by 2 P₂O₅ + 5 Si → 4 P + 5 SiO₂. The phosphorus released leaves the glass, and neither oxide evaporates.

In the well-mixed model, each P₂O₅ unit is reduced at constant rate r. At time t the glass holds ns units of P₂O₅ and ss units of SiO₂ per area, and acum is the fraction of all entered P₂O₅ that has been reduced.

For a general history of the reduction, this fraction is a. The mole fraction of P₂O₅ is then xs, its value without reduction is x0s, and cs is 3/2 times x0s.
-/

open Real

namespace MoleFractionOfPOIn

/-- With the well-mixed model's amounts of P₂O₅ and SiO₂ at time t, the mole fraction of P₂O₅ is (1 − acum)F / ((1 + 3acum/2)F + G). Here acum is the fraction reduced over the whole time since the start. -/
theorem mole_fraction_from_cumulative_reduced_fraction (F G r t acum ns ss : ℝ) (hF : 0 < F) (hG : 0 < G) (hr : 0 < r) (ht : 0 < t)
    (hne : ns + ss ≠ 0) (hne1 : (1 + 3 * acum / 2) * F + G ≠ 0)
    (eacum : acum = 1 - (1 - exp ((-r) * t)) / (r * t))
    (ens : ns = F * (1 - exp ((-r) * t)) / r) (ess : ss = 5 * acum * F * t / 2 + G * t) :
    ns / (ns + ss) = (1 - acum) * F / ((1 + 3 * acum / 2) * F + G) := by
  subst ess ens eacum
  field_simp
  ring

/-- The mole fraction of P₂O₅ is exactly the sum of the linear estimate x0s(1 − (1 + cs)a) and the remainder x0s·cs(1 + cs)a² / (1 + cs·a). -/
theorem mole_fraction_eq_linear_estimate_add_remainder (F G a x0s cs xs : ℝ) (hF : 0 < F) (hG : 0 < G) (ha : 0 < a) (ex0s : x0s = F / (F + G))
    (ecs : cs = 3 * x0s / 2) (exs : xs = (1 - a) * F / ((1 + 3 * a / 2) * F + G)) :
    xs = x0s * (1 - (1 + cs) * a) + x0s * cs * (1 + cs) * a ^ 2 / (1 + cs * a) := by
  subst exs ecs ex0s
  field_simp
  ring

end MoleFractionOfPOIn
